import Mathlib

/-!
# Growth of a AuSn₄ layer between gold and tin

A layer of AuSn₄ grows from zero thickness between pure gold and pure tin, which dissolve nothing and are not used up. The volume per mole of atoms is the same in all phases, the interface compositions are fixed, and the interdiffusion coefficient depends on composition alone. The homogeneity range is taken as so narrow that the tin flux is uniform across the layer.

In the profile theorem, y is the distance from the gold-side interface, prof the atom fraction of tin at y minus that at this interface, D * (1 + b * prof) the interdiffusion coefficient with constants D and b, and j the molar tin flux towards the gold times the volume per mole of atoms. In the other theorems, n is the atom fraction of tin in the compound, T the time, and D the integral of the interdiffusion coefficient over the homogeneity range.
-/

open Real

namespace GrowthOfAAusnLayerBetween

/-- For an interdiffusion coefficient that rises linearly with the tin fraction, the square-root composition profile gives the same flux term j at every distance y > 0. -/
theorem flux_of_sqrt_profile_eq_j (D j b y prof : ℝ) (hD : 0 < D) (hj : 0 < j) (hb : 0 < b) (hy : 0 < y)
    (eprof : prof = (√(1 + 2 * b * j * y / D) - 1) / b) :
    D * (1 + b * prof) * deriv (fun y ↦ (√(1 + 2 * b * j * y / D) - 1) / b) y = j := by
  subst eprof
  have hder : HasDerivAt (fun y ↦ (√(1 + 2 * b * j * y / D) - 1) / b) _ y :=
    ((((((hasDerivAt_id' _).const_mul (2 * b * j)).div_const D).const_add 1).sqrt (by positivity)).sub_const 1).div_const b
  rw [hder.deriv]
  field_simp
  ring

/-- The factors 1/n and 1/(1 − n), which multiply the flux term in the speeds of the gold-side and tin-side interfaces, add up to 1/(n(1 − n)). -/
theorem interface_speed_factors_add (n : ℝ) (hn : 0 < n) (hne : 1 - n ≠ 0) (hne1 : n * (1 - n) ≠ 0) :
    1 / n + 1 / (1 - n) = 1 / (n * (1 - n)) := by
  field_simp
  ring

/-- Half the time derivative of the squared layer thickness 2DT/(n(1 − n)) is D/(n(1 − n)). -/
theorem half_deriv_of_squared_thickness (n D T : ℝ) (hn : 0 < n) (hD : 0 < D) (hT : 0 < T) (hne : n * (1 - n) ≠ 0) :
    deriv (fun T ↦ 2 * D * T / (n * (1 - n))) T / 2 = D / (n * (1 - n)) := by
  have hder : HasDerivAt (fun T ↦ 2 * D * T / (n * (1 - n))) _ T :=
    ((hasDerivAt_id' _).const_mul (2 * D)).div_const (n * (1 - n))
  rw [hder.deriv]
  ring

end GrowthOfAAusnLayerBetween
